import Mathlib

/-!
# Ru uptake after an oxide block: a two-state surface model

A block of Ru deposition cycles follows an oxide block that leaves every surface patch oxide-terminated. At the end of each Ru cycle, an oxide-terminated patch stays so with probability q and otherwise becomes recovered metal surface, which it remains for the rest of the block. The state of a patch at the start of a cycle sets its uptake in that cycle. Here g is the number of Ru atoms added per area and cycle on a recovered patch, and d is the fraction by which the mean uptake on an oxide-terminated patch is lower, so that this uptake is (1 − d)g. At the start of the fourth cycle, the mean fraction of oxide-terminated patches is q³.
-/

open Real

namespace RuUptakeAfterAnOxideBlock

/-- The mean Ru uptake in the fourth cycle, added up over the oxide-terminated fraction q³ and the recovered fraction 1 − q³, equals g(1 − d q³). -/
theorem fourth_cycle_uptake_from_patch_fractions (q d g : ℝ) (hq : 0 < q) (hd : 0 < d) (hg : 0 < g) :
    g * ((1 - d) * q ^ 3 + 1 - q ^ 3) = g * (1 - d * q ^ 3) := by
  ring

/-- The mean number of cycles that a patch starts oxide-terminated in a block of four, written as the probability-weighted sum over one, two, three and four such cycles, equals (1 − q⁴)/(1 − q). -/
theorem mean_oxide_terminated_cycles_in_four_cycle_block (q : ℝ) (hq : 0 < q) (hne : 1 - q ≠ 0) :
    (1 - q) * (1 + 2 * q + 3 * q ^ 2) + 4 * q ^ 3 = (1 - q ^ 4) / (1 - q) := by
  field_simp
  ring

end RuUptakeAfterAnOxideBlock
